import Mathlib

/-!
# Capacitance and apparent doping of a Schottky depletion layer

A Schottky contact on an n-type semiconductor depletes it from the metal at depth 0 to an abrupt edge at depth W. The donors are fully ionised, the depleted region holds no mobile charge, and the barrier height is fixed, so a change of the reverse bias equals the change of the potential drop across the depletion layer. q0 is the elementary charge and e0 the permittivity of the semiconductor. The donor density is either uniform, N0, or proportional to the depth x, a·x, with the constant gradient a. The potential drop is q0·N0·W²/(2·e0) in the first case and q0·a·W³/(3·e0) in the second. The apparent density from the capacitance is e0/(q0·W) times the derivative of the reverse bias with respect to W.
-/

open Real

namespace CapacitanceAndApparentDopingOfA

/-- For uniform doping, the derivative of the potential drop with respect to the depletion depth, divided by the charge per area and depth q0·N0, is W/e0. This is the reciprocal of the capacitance per area. -/
theorem inverse_capacitance_of_uniform_doping (q0 e0 N0 W : ℝ) (hq0 : 0 < q0) (he0 : 0 < e0) (hN0 : 0 < N0) (hW : 0 < W) :
    deriv (fun W ↦ q0 * N0 * W ^ 2 / (2 * e0)) W / (q0 * N0) = W / e0 := by
  have hder : HasDerivAt (fun W ↦ q0 * N0 * W ^ 2 / (2 * e0)) _ W :=
    (((hasDerivAt_id' _).fun_pow 2).const_mul (q0 * N0)).div_const (2 * e0)
  rw [hder.deriv]
  field_simp
  ring

/-- For a donor density proportional to depth, the apparent density equals the donor density a·W at the depletion edge. -/
theorem apparent_density_eq_linear_doping (q0 e0 W a : ℝ) (hq0 : 0 < q0) (he0 : 0 < e0) (hW : 0 < W) (ha : 0 < a) :
    e0 / (q0 * W) * deriv (fun W ↦ q0 * a * W ^ 3 / (3 * e0)) W = a * W := by
  have hder : HasDerivAt (fun W ↦ q0 * a * W ^ 3 / (3 * e0)) _ W :=
    (((hasDerivAt_id' _).fun_pow 3).const_mul (q0 * a)).div_const (3 * e0)
  rw [hder.deriv]
  field_simp
  ring

end CapacitanceAndApparentDopingOfA
